import Mathlib

/-!
# London formula for four electrons on four centres: two cases of zero splitting and the square

Four centres, numbered 1 to 4, carry one electron each in one orbital. The model Hamiltonian is H = Q − Σ Jij Pij, summed over pairs i < j, where Pij swaps the spins of centres i and j and Q is an energy common to both singlets. The singlet energies are Q ± √w, with w = ½[(A − B)² + (B − C)² + (C − A)²] and the pair sums A = J12 + J34, B = J14 + J23, C = J13 + J24. J34, J14, J23 and J24 are the real couplings Jij of the named pairs, as numbers in a common energy unit. For the pyramid, p is the coupling Jij of each pair in the base and q that of each pair containing the apex. For the square, p belongs to each side and q to each diagonal.
-/

open Real

namespace LondonFormulaForFourElectronsOn

/-- If J12 = J14 + J23 − J34 and J13 = J14 + J23 − J24, then w is zero for any values of the other four couplings. This is written as 1 + w = 1. -/
theorem w_eq_zero_of_solved_couplings (J34 J14 J23 J24 : ℝ) :
    1 + ((J14 + J23 - J34 + J34 - (J14 + J23)) ^ 2 + (J14 + J23 - (J14 + J23 - J24 + J24)) ^ 2 + (J14 + J23 - J24 + J24 - (J14 + J23 - J34 + J34)) ^ 2) / 2 = 1 := by
  ring

/-- For a pyramid with coupling p between the base centres 1, 2, 3 and coupling q from each of them to the apex 4, w is zero. This is written as 1 + w = 1. -/
theorem w_eq_zero_for_triangular_pyramid (p q : ℝ) :
    1 + ((p + q - (q + p)) ^ 2 + (q + p - (p + q)) ^ 2 + (p + q - (p + q)) ^ 2) / 2 = 1 := by
  ring

/-- For a square with coupling p on the sides 12, 23, 34, 41 and q on the diagonals, w equals 4(p − q)². -/
theorem w_for_square (p q : ℝ) :
    ((p + p - (p + p)) ^ 2 + (p + p - (q + q)) ^ 2 + (q + q - (p + p)) ^ 2) / 2 = 4 * (p - q) ^ 2 := by
  ring

end LondonFormulaForFourElectronsOn
